import Mathlib

/-!
# Two-current resistivity of a ferromagnetic metal and the deviation from Matthiessen's rule

A ferromagnetic metal in a steady electric field carries current in two spin channels, majority and minority, with equal carrier densities n. Carriers have charge q and mass m. They lose drift momentum at the rates 1/τ_u (majority) and 1/τ_d (minority), and a spin flip, at the rate 1/τ_ud, takes the momentum into the other channel. The resistivities are ru = m/(nq²τ_u), rd = m/(nq²τ_d) and, for spin mixing, rm = m/(nq²τ_ud); rho is the total resistivity.

For two solutes A and B without spin mixing, pA and pB are the total resistivities with only A or only B present, and a and b are the corresponding ratios of minority to majority channel resistivity. With both solutes present, scattering rates add in each channel, giving the majority resistivity up and the minority resistivity dn.
-/

open Real

namespace TwoCurrentResistivityOfAFerromagnetic

/-- The total resistivity of the two coupled spin channels equals a quarter of the sum of the channel resistivities minus a term proportional to the square of their difference. -/
theorem resistivity_eq_quarter_sum_sub_difference_term (ru rd rm rho : ℝ) (hru : 0 < ru) (hrd : 0 < rd) (hrm : 0 < rm)
    (erho : rho = (ru * rd + rm * (ru + rd)) / (ru + rd + 4 * rm)) :
    rho = (ru + rd) / 4 - (ru - rd) ^ 2 / (4 * (ru + rd + 4 * rm)) := by
  subst erho
  field_simp
  ring

/-- The derivative of the total resistivity with respect to the mixing resistivity, at fixed channel resistivities, is the square of (ru − rd)/(ru + rd + 4rm). -/
theorem deriv_resistivity_wrt_spin_mixing (ru rd rm : ℝ) (hru : 0 < ru) (hrd : 0 < rd) (hrm : 0 < rm) :
    deriv (fun rm ↦ (ru * rd + rm * (ru + rd)) / (ru + rd + 4 * rm)) rm = (ru - rd) ^ 2 / (ru + rd + 4 * rm) ^ 2 := by
  have hder : HasDerivAt (fun rm ↦ (ru * rd + rm * (ru + rd)) / (ru + rd + 4 * rm)) _ rm :=
    (((hasDerivAt_id' _).mul_const (ru + rd)).const_add (ru * rd)).fun_div (((hasDerivAt_id' _).const_mul 4).const_add (ru + rd)) (by positivity)
  rw [hder.deriv]
  ring

/-- At zero mixing resistivity, the formula for the total resistivity reduces to that of two channels conducting in parallel. -/
theorem resistivity_without_mixing_eq_parallel (ru rd : ℝ) (hru : 0 < ru) (hrd : 0 < rd) (hne : ru + rd + 4 * 0 ≠ 0) :
    (ru * rd + 0 * (ru + rd)) / (ru + rd + 4 * 0) = ru * rd / (ru + rd) := by
  ring

/-- Without spin mixing, the resistivity with both solutes present minus the sum of the two single-solute resistivities is given in closed form by the single-solute resistivities and channel ratios. The numerator of this deviation contains the squared difference of the two ratios. -/
theorem matthiessen_deviation_of_two_solutes (a b pA pB dn up : ℝ) (ha : 0 < a) (hb : 0 < b) (hpA : 0 < pA) (hpB : 0 < pB)
    (edn : dn = pA * (1 + a) + pB * (1 + b)) (eup : up = pA * (1 + a) / a + pB * (1 + b) / b) :
    up * dn / (up + dn) - pA - pB = (a - b) ^ 2 * pA * pB / ((1 + a) ^ 2 * b * pA + (1 + b) ^ 2 * a * pB) := by
  subst eup edn
  field_simp
  ring

end TwoCurrentResistivityOfAFerromagnetic
